import Mathlib

/-!
# Gor'kov impurity function and condensation energy: two algebraic steps

A weak-coupling s-wave superconductor with a spherical Fermi surface and nonmagnetic, isotropically scattering impurities is described just below T_c by Ginzburg–Landau theory. The scattering time τ enters the gradient coefficient through the Gor'kov function χ, proportional to the sum of 1/[y²(y + r)] over odd positive integers y. Here y is a Matsubara energy divided by πk_BT_c, and r = ħ/(2πk_BT_cτ) is the dimensionless scattering rate.

For a uniform pair potential Δ in zero field, the free energy density relative to the normal state is N₀[−w|Δ|² + (G/2)|Δ|⁴]. Here N₀ is the density of states per spin and unit volume, w = 1 − T/T_c, and G = 7ζ(3)/[8(πk_BT_c)²] is the quartic coefficient. The uniform superconducting solution has |Δ|² = w/G. The theorems treat r, y, w and G as arbitrary positive reals.
-/

open Real

namespace GorKovImpurityFunctionAndCondensation

/-- For positive r and y, the term 1/[y²(y + r)] of the sum in the Gor'kov function equals 1/(ry²) − [1/y − 1/(y + r)]/r². -/
theorem gorkov_summand_partial_fractions (r y : ℝ) (hr : 0 < r) (hy : 0 < y) :
    1 / (y ^ 2 * (y + r)) = 1 / (r * y ^ 2) - (1 / y - 1 / (y + r)) / r ^ 2 := by
  field_simp
  ring

/-- At |Δ|² = w/G, the uniform free energy density divided by N₀, −w|Δ|² + (G/2)|Δ|⁴, takes the value −w²/(2G). -/
theorem uniform_free_energy_at_equilibrium_gap (w G : ℝ) (hw : 0 < w) (hG : 0 < G) :
    (-w) * (w / G) + G * (w / G) ^ 2 / 2 = (-w ^ 2) / (2 * G) := by
  field_simp
  ring

end GorKovImpurityFunctionAndCondensation
